import Mathlib

/-!
# Knudsen resistance of a tapered hole

A gas flows steadily through a long, slowly tapering hole of circular cross-section. The molecules collide with the side wall but not with each other. The wall is at one temperature, re-emits them diffusely and neither consumes nor produces them. The radius changes linearly from r1 at end 1 to r2 at end 2, and L is the length of the hole.

To leading order in radius over length, the current from end 1 to end 2 is (2πv/3)(n₁ − n₂)·W, where v is the mean molecular speed, n₁ and n₂ are the number densities at the ends, and W = 2·r1²·r2²/(L·(r1 + r2)) is the geometric factor. The resistance is (n₁ − n₂) divided by the current. Of this resistance, the half of the length next to end 2 holds the fraction r1²(r1 + 3·r2)/(r1 + r2)³, and the half next to end 1 holds r2²(r2 + 3·r1)/(r1 + r2)³.
-/

open Real

namespace KnudsenResistanceOfATaperedHole

/-- The resistance share of the half next to end 2 minus that of the half next to end 1, with both shares multiplied by (r1 + r2)³, equals (r1 − r2)(r1² + 4·r1·r2 + r2²). -/
theorem half_resistance_share_difference_numerator (r1 r2 : ℝ) (hr1 : 0 < r1) (hr2 : 0 < r2) :
    r1 ^ 2 * (r1 + 3 * r2) - r2 ^ 2 * (r2 + 3 * r1) = (r1 - r2) * (r1 ^ 2 + 4 * r1 * r2 + r2 ^ 2) := by
  ring

/-- At fixed r1 and L, the derivative of the geometric factor W with respect to r2, multiplied by r2/W, is (2·r1 + r2)/(r1 + r2). -/
theorem geometric_factor_relative_sensitivity_to_r2 (r1 r2 L W : ℝ) (hr1 : 0 < r1) (hr2 : 0 < r2) (hL : 0 < L)
    (eW : W = 2 * r1 ^ 2 * r2 ^ 2 / (L * (r1 + r2))) :
    r2 * deriv (fun r2 ↦ 2 * r1 ^ 2 * r2 ^ 2 / (L * (r1 + r2))) r2 / W = (2 * r1 + r2) / (r1 + r2) := by
  subst eW
  have hder : HasDerivAt (fun r2 ↦ 2 * r1 ^ 2 * r2 ^ 2 / (L * (r1 + r2))) _ r2 :=
    (((hasDerivAt_id' _).fun_pow 2).const_mul (2 * r1 ^ 2)).fun_div (((hasDerivAt_id' _).const_add r1).const_mul L) (by positivity)
  rw [hder.deriv]
  field_simp
  ring

/-- At fixed r2 and L, the derivative of the geometric factor W with respect to r1, multiplied by r1/W, is (r1 + 2·r2)/(r1 + r2). -/
theorem geometric_factor_relative_sensitivity_to_r1 (r1 r2 L W : ℝ) (hr1 : 0 < r1) (hr2 : 0 < r2) (hL : 0 < L)
    (eW : W = 2 * r1 ^ 2 * r2 ^ 2 / (L * (r1 + r2))) :
    r1 * deriv (fun r1 ↦ 2 * r1 ^ 2 * r2 ^ 2 / (L * (r1 + r2))) r1 / W = (r1 + 2 * r2) / (r1 + r2) := by
  subst eW
  have hder : HasDerivAt (fun r1 ↦ 2 * r1 ^ 2 * r2 ^ 2 / (L * (r1 + r2))) _ r1 :=
    ((((hasDerivAt_id' _).fun_pow 2).const_mul 2).mul_const (r2 ^ 2)).fun_div (((hasDerivAt_id' _).add_const r2).const_mul L) (by positivity)
  rw [hder.deriv]
  field_simp
  ring

end KnudsenResistanceOfATaperedHole
